import Mathlib

/-!
# Landau free energy of two coupled order parameters: pure and mixed states

Two uniform order parameters x, y, with p=x², q=y², have free-energy density F=(r1·p+r2·q)/2+Q, where Q=(u1·p²+2w·p·q+u2·q²)/4, u1,u2>0, and w is the coupling; Dl=u1·u2−w². The stationary states X (p=−r1/u1, q=0), Y (p=0, q=−r2/u2) and mixed M (p=pM, q=qM) exist where their nonzero p, q values are positive; their free energies are FX, FY, FM. The stiffness of Y against x is s1=r1−w·r2/u2; that of X against y is s2=r2−w·r1/u1. Gp is F(p,q), and dp, dq are displacements of p, q.

Further, ub=√(u1·u2), k=(u1/u2)^(1/4), n=k·p+q/k is the total order, md=k·p−q/k the imbalance, and rho parametrises the line r1=k·rho, r2=rho/k. For strong cooperation, kap=−(ub+w)>0, the term v·n³/6 with v>0 is added to F.

In a model ferroelectric film under strain ε, r1=−θ+γε and r2=−θ−γε, with θ>0 proportional to cooling below the unstrained ordering temperature and γ>0; wp is the coupling w, taken positive.
-/

open Real

namespace LandauFreeEnergyOfTwoCoupled

/-- At the pure state X, with p = −r1/u1 and q = 0, the free energy is −r1²/(4·u1). -/
theorem pure_state_free_energy (u1 u2 r1 r2 w FX : ℝ) (hu1 : 0 < u1) (hu2 : 0 < u2)
    (eFX : FX = r1 * ((-r1) / u1) / 2 + r2 * 0 / 2 + (u1 * ((-r1) / u1) ^ 2 + 2 * w * ((-r1) / u1) * 0 + u2 * 0 ^ 2) / 4) :
    FX = (-r1 ^ 2) / (4 * u1) := by
  subst eFX
  field_simp
  ring

/-- For Dl ≠ 0, the mixed-state values pM = −u2·s1/Dl and qM = −u1·s2/Dl satisfy u1·pM + w·qM = −r1, the condition for F to be stationary in x at nonzero x. -/
theorem mixed_state_satisfies_x_stationarity (u1 u2 r1 r2 w Dl s1 pM s2 qM : ℝ) (hu1 : 0 < u1) (hu2 : 0 < u2) (hne : Dl ≠ 0)
    (eDl : Dl = u1 * u2 - w ^ 2) (es1 : s1 = r1 - w * r2 / u2) (epM : pM = (-u2) * s1 / Dl)
    (es2 : s2 = r2 - w * r1 / u1) (eqM : qM = (-u1) * s2 / Dl) :
    u1 * pM + w * qM = -r1 := by
  subst eqM es2 epM es1 eDl
  field_simp
  ring

/-- For Dl ≠ 0, the mixed-state values pM and qM satisfy w·pM + u2·qM = −r2, the condition for F to be stationary in y at nonzero y. -/
theorem mixed_state_satisfies_y_stationarity (u1 u2 r1 r2 w Dl s1 pM s2 qM : ℝ) (hu1 : 0 < u1) (hu2 : 0 < u2) (hne : Dl ≠ 0)
    (eDl : Dl = u1 * u2 - w ^ 2) (es1 : s1 = r1 - w * r2 / u2) (epM : pM = (-u2) * s1 / Dl)
    (es2 : s2 = r2 - w * r1 / u1) (eqM : qM = (-u1) * s2 / Dl) :
    w * pM + u2 * qM = -r2 := by
  subst eqM es2 epM es1 eDl
  grind

/-- For Dl ≠ 0, the free energy at the mixed-state values pM and qM is −(u2·r1² − 2w·r1·r2 + u1·r2²)/(4·Dl). -/
theorem mixed_state_free_energy (u1 u2 r1 r2 w Dl s1 pM s2 qM FM : ℝ) (hu1 : 0 < u1) (hu2 : 0 < u2) (hne : Dl ≠ 0)
    (hne1 : 4 * Dl ≠ 0) (eDl : Dl = u1 * u2 - w ^ 2) (es1 : s1 = r1 - w * r2 / u2)
    (epM : pM = (-u2) * s1 / Dl) (es2 : s2 = r2 - w * r1 / u1) (eqM : qM = (-u1) * s2 / Dl)
    (eFM : FM = r1 * pM / 2 + r2 * qM / 2 + (u1 * pM ^ 2 + 2 * w * pM * qM + u2 * qM ^ 2) / 4) :
    FM = (-(u2 * r1 ^ 2 - 2 * w * r1 * r2 + u1 * r2 ^ 2)) / (4 * Dl) := by
  subst eFM eqM es2 epM es1 eDl
  grind

/-- For Dl ≠ 0, the free energy of the mixed state minus that of the pure state X is −u1·s2²/(4·Dl). -/
theorem free_energy_mixed_minus_pure_x (u1 u2 r1 r2 w Dl s1 pM s2 qM FM FX : ℝ) (hu1 : 0 < u1) (hu2 : 0 < u2) (hne : Dl ≠ 0)
    (hne1 : 4 * Dl ≠ 0) (eDl : Dl = u1 * u2 - w ^ 2) (es1 : s1 = r1 - w * r2 / u2)
    (epM : pM = (-u2) * s1 / Dl) (es2 : s2 = r2 - w * r1 / u1) (eqM : qM = (-u1) * s2 / Dl)
    (eFM : FM = r1 * pM / 2 + r2 * qM / 2 + (u1 * pM ^ 2 + 2 * w * pM * qM + u2 * qM ^ 2) / 4)
    (eFX : FX = r1 * ((-r1) / u1) / 2 + r2 * 0 / 2 + (u1 * ((-r1) / u1) ^ 2 + 2 * w * ((-r1) / u1) * 0 + u2 * 0 ^ 2) / 4) :
    FM - FX = (-u1) * s2 ^ 2 / (4 * Dl) := by
  subst eFX eFM eqM es2 epM es1 eDl
  grind

/-- For Dl ≠ 0, the free energy of the mixed state minus that of the pure state Y is −u2·s1²/(4·Dl). -/
theorem free_energy_mixed_minus_pure_y (u1 u2 r1 r2 w Dl s1 pM s2 qM FM FY : ℝ) (hu1 : 0 < u1) (hu2 : 0 < u2) (hne : Dl ≠ 0)
    (hne1 : 4 * Dl ≠ 0) (eDl : Dl = u1 * u2 - w ^ 2) (es1 : s1 = r1 - w * r2 / u2)
    (epM : pM = (-u2) * s1 / Dl) (es2 : s2 = r2 - w * r1 / u1) (eqM : qM = (-u1) * s2 / Dl)
    (eFM : FM = r1 * pM / 2 + r2 * qM / 2 + (u1 * pM ^ 2 + 2 * w * pM * qM + u2 * qM ^ 2) / 4)
    (eFY : FY = r1 * 0 / 2 + r2 * ((-r2) / u2) / 2 + (u1 * 0 ^ 2 + 2 * w * 0 * ((-r2) / u2) + u2 * ((-r2) / u2) ^ 2) / 4) :
    FM - FY = (-u2) * s1 ^ 2 / (4 * Dl) := by
  subst eFY eFM eqM es2 epM es1 eDl
  grind

/-- Displacing a state with p, q > 0 by (dp, dq) changes the free energy by exactly the linear term ((r1 + u1·p + w·q)·dp + (r2 + w·p + u2·q)·dq)/2 plus the quadratic form Q evaluated at (dp, dq). -/
theorem free_energy_expansion_ends_at_second_order (p q u1 u2 r1 r2 w dp dq Gp : ℝ) (hp : 0 < p) (hq : 0 < q) (hu1 : 0 < u1) (hu2 : 0 < u2)
    (eGp : Gp = r1 * p / 2 + r2 * q / 2 + (u1 * p ^ 2 + 2 * w * p * q + u2 * q ^ 2) / 4) :
    r1 * (p + dp) / 2 + r2 * (q + dq) / 2 + (u1 * (p + dp) ^ 2 + 2 * w * (p + dp) * (q + dq) + u2 * (q + dq) ^ 2) / 4 - Gp = ((r1 + u1 * p + w * q) * dp + (r2 + w * p + u2 * q) * dq) / 2 + (u1 * dp ^ 2 + 2 * w * dp * dq + u2 * dq ^ 2) / 4 := by
  subst eGp
  ring

/-- For Dl ≠ 0, on the line r2 = w·r1/u1, where the stiffness s2 vanishes, the mixed-state expression for p equals −r1/u1, its value in the pure state X. -/
theorem mixed_p_equals_pure_p_at_zero_stiffness (u1 u2 r1 w : ℝ) (hu1 : 0 < u1) (hu2 : 0 < u2) (hne : u1 * u2 - w ^ 2 ≠ 0) :
    (-u2) * (r1 - w * (w * r1 / u1) / u2) / (u1 * u2 - w ^ 2) = (-r1) / u1 := by
  grind

/-- On the line r1 = k·rho, r2 = rho/k, with u1 = k²·ub and u2 = ub/k², the quartic free energy written in the total order and the imbalance is rho·n/2 + (ub + w)·n²/8 + (ub − w)·md²/8. -/
theorem free_energy_in_total_order_and_imbalance (k ub n w md rho : ℝ) (hk : 0 < k) (hub : 0 < ub) (hn : 0 < n) :
    k * rho * ((n + md) / (2 * k)) / 2 + rho / k * (k * (n - md) / 2) / 2 + (k ^ 2 * ub * ((n + md) / (2 * k)) ^ 2 + 2 * w * ((n + md) / (2 * k)) * (k * (n - md) / 2) + ub / k ^ 2 * (k * (n - md) / 2) ^ 2) / 4 = rho * n / 2 + (ub + w) * n ^ 2 / 8 + (ub - w) * md ^ 2 / 8 := by
  field_simp
  ring

/-- For strong cooperation, the free energy at zero imbalance on the line r1 = k·rho, r2 = rho/k, namely rho·n/2 − kap·n²/8 + v·n³/6, equals (rho − ρ*)·n/2 + v·n·(n − n*)²/6, where ρ* = 3·kap²/(64v) and n* = 3·kap/(8v). -/
theorem sixth_order_free_energy_completed_square (v n kap rho : ℝ) (hv : 0 < v) (hn : 0 < n) (hkap : 0 < kap) :
    rho * n / 2 - kap * n ^ 2 / 8 + v * n ^ 3 / 6 = (rho - 3 * kap ^ 2 / (64 * v)) * n / 2 + v * n * (n - 3 * kap / (8 * v)) ^ 2 / 6 := by
  field_simp
  ring

/-- In units of θ/γ, the film strains at which s1 and s2 vanish are (u2 − wp)/(u2 + wp) and (wp − u1)/(wp + u1). The first minus the second equals 2(u1·u2 − wp²)/((u1 + wp)(u2 + wp)). -/
theorem difference_of_stability_limit_strains (u1 u2 wp : ℝ) (hu1 : 0 < u1) (hu2 : 0 < u2) (hwp : 0 < wp) :
    (u2 - wp) / (u2 + wp) - (wp - u1) / (wp + u1) = 2 * (u1 * u2 - wp ^ 2) / ((u1 + wp) * (u2 + wp)) := by
  field_simp
  ring

end LandauFreeEnergyOfTwoCoupled
